import Mathlib

/-!
# Jacobi iteration for the coupled cluster amplitude of a two-level system

Coupled cluster theory is applied to two orthonormal determinants, a reference and a double excitation, with Hamiltonian [[0, Ks], [Ks, 2·Ds]]. Ks is the coupling and Ds half the difference of the diagonal elements, both taken positive. The amplitude ts gives the energy Ks·ts and must make the residual Res = Ks + 2·Ds·ts − Ks·ts² vanish. With Om = √(Ds² + Ks²), the roots are tlo = (Ds − Om)/Ks (ground state) and thi = (Ds + Om)/Ks (upper state). The Jacobi step replaces ts by gm = ts − Res/(2·Ds); Dl is a general positive denominator replacing 2·Ds. The rescaled amplitude is zs = Ks·ts/(2·Ds), and aa = Ks²/(4·Ds²). At the convergence threshold aa = 3/4, ws = zs + 1/2 is the deviation from the rescaled ground root; w1 and w2 are the deviations after one and two steps.
-/

open Real

namespace JacobiIterationForTheCoupledCluster

/-- The Jacobi step with denominator 2·Ds sends the amplitude ts to Ks·(ts² − 1)/(2·Ds). -/
theorem jacobi_step_closed_form (Ds Ks ts Res gm : ℝ) (hDs : 0 < Ds) (hKs : 0 < Ks)
    (eRes : Res = Ks + 2 * Ds * ts - Ks * ts ^ 2) (egm : gm = ts - Res / (2 * Ds)) :
    gm = Ks * (ts ^ 2 - 1) / (2 * Ds) := by
  subst egm eRes
  field_simp
  ring

/-- In terms of the rescaled amplitude, the Jacobi step is the map zs ↦ zs² − Ks²/(4·Ds²). -/
theorem rescaled_jacobi_step_is_quadratic_map (Ds Ks zs : ℝ) (hDs : 0 < Ds) (hKs : 0 < Ks) :
    Ks / (2 * Ds) * (2 * Ds * zs / Ks - (Ks + 2 * Ds * (2 * Ds * zs / Ks) - Ks * (2 * Ds * zs / Ks) ^ 2) / (2 * Ds)) = zs ^ 2 - Ks ^ 2 / (4 * Ds ^ 2) := by
  field_simp
  ring

/-- The change of zs over two steps of the map zs ↦ zs² − aa equals the change over one step, zs² − zs − aa, times (zs + 1/2)² + 3/4 − aa. -/
theorem double_step_displacement_factorization (aa zs : ℝ) (haa : 0 < aa) :
    (zs ^ 2 - aa) ^ 2 - aa - zs = (zs ^ 2 - zs - aa) * ((zs + 1 / 2) ^ 2 + 3 / 4 - aa) := by
  ring

/-- At aa = 3/4, one Jacobi step turns a positive deviation ws from the rescaled ground root into −ws + ws². -/
theorem deviation_after_one_step_at_threshold (ws w1 : ℝ) (hws : 0 < ws) (ew1 : w1 = (ws - 1 / 2) ^ 2 - 3 / 4 + 1 / 2) :
    w1 = (-ws) + ws ^ 2 := by
  subst ew1
  ring

/-- At aa = 3/4, two Jacobi steps turn a positive deviation ws from the rescaled ground root into ws − 2·ws³ + ws⁴. -/
theorem deviation_after_two_steps_at_threshold (ws w1 w2 : ℝ) (hws : 0 < ws) (ew1 : w1 = (ws - 1 / 2) ^ 2 - 3 / 4 + 1 / 2)
    (ew2 : w2 = (w1 - 1 / 2) ^ 2 - 3 / 4 + 1 / 2) :
    w2 = ws - 2 * ws ^ 3 + ws ^ 4 := by
  subst ew2 ew1
  ring

/-- For any positive denominator Dl, the derivative of the step ts ↦ ts − Res/Dl with respect to ts is 1 − 2·Om/Dl at the ground root. -/
theorem step_slope_at_ground_root (Ds Ks Dl Om tlo : ℝ) (hDs : 0 < Ds) (hKs : 0 < Ks) (hDl : 0 < Dl)
    (eOm : Om = √(Ds ^ 2 + Ks ^ 2)) (etlo : tlo = (Ds - Om) / Ks) :
    deriv (fun ts ↦ ts - (Ks + 2 * Ds * ts - Ks * ts ^ 2) / Dl) tlo = 1 - 2 * Om / Dl := by
  subst etlo eOm
  have hder : HasDerivAt (fun ts ↦ ts - (Ks + 2 * Ds * ts - Ks * ts ^ 2) / Dl) _ ((Ds - √(Ds ^ 2 + Ks ^ 2)) / Ks) :=
    (hasDerivAt_id' _).fun_sub (((((hasDerivAt_id' _).const_mul (2 * Ds)).const_add Ks).fun_sub (((hasDerivAt_id' _).fun_pow 2).const_mul Ks)).div_const Dl)
  rw [hder.deriv]
  grind

/-- For any positive denominator Dl, the derivative of the step ts ↦ ts − Res/Dl with respect to ts is 1 + 2·Om/Dl at the upper root. -/
theorem step_slope_at_upper_root (Ds Ks Dl Om thi : ℝ) (hDs : 0 < Ds) (hKs : 0 < Ks) (hDl : 0 < Dl)
    (eOm : Om = √(Ds ^ 2 + Ks ^ 2)) (ethi : thi = (Ds + Om) / Ks) :
    deriv (fun ts ↦ ts - (Ks + 2 * Ds * ts - Ks * ts ^ 2) / Dl) thi = 1 + 2 * Om / Dl := by
  subst ethi eOm
  have hder : HasDerivAt (fun ts ↦ ts - (Ks + 2 * Ds * ts - Ks * ts ^ 2) / Dl) _ ((Ds + √(Ds ^ 2 + Ks ^ 2)) / Ks) :=
    (hasDerivAt_id' _).fun_sub (((((hasDerivAt_id' _).const_mul (2 * Ds)).const_add Ks).fun_sub (((hasDerivAt_id' _).fun_pow 2).const_mul Ks)).div_const Dl)
  rw [hder.deriv]
  grind

/-- With the denominator 2·(Ds + Ks), the step sends the amplitude ts to Ks·((ts + 1)² − 2)/(2·(Ds + Ks)). -/
theorem step_with_enlarged_denominator_closed_form (Ds Ks ts Res : ℝ) (hDs : 0 < Ds) (hKs : 0 < Ks)
    (eRes : Res = Ks + 2 * Ds * ts - Ks * ts ^ 2) :
    ts - Res / (2 * (Ds + Ks)) = Ks / (2 * (Ds + Ks)) * ((ts + 1) ^ 2 - 2) := by
  subst eRes
  field_simp
  ring

end JacobiIterationForTheCoupledCluster
